import Mathlib

/-!
# Charged interface defects and the regrowth of doped amorphous germanium

An amorphous germanium layer doped with gallium and arsenic regrows on its crystalline substrate. The interface advances through dilute, independent defects of charge −1, 0 or +1 (in elementary charges), in equilibrium with the electrons of the nondegenerate crystal. All defects crystallise material at the same rate, so the regrowth velocity is proportional to their total number. The number of neutral defects does not depend on the doping.

In the intrinsic crystal, a and b are the numbers of negative and positive defects, each divided by the number of neutral ones. y is the Fermi level measured from its intrinsic position, divided by k_B·T. Z is the total number of defects divided by the number of neutral ones, and q is the mean charge of the defects. x = exp(y) is the electron concentration divided by the intrinsic concentration.
-/

open Real

namespace ChargedInterfaceDefectsAndTheRegrowth

/-- The derivative of the logarithm of the total defect number (relative to the neutral defects) with respect to the reduced Fermi level y equals minus the mean defect charge q. -/
theorem deriv_log_defect_number_eq_neg_mean_charge (a b y Z q : ℝ) (ha : 0 < a) (hb : 0 < b) (eZ : Z = 1 + a * exp y + b * exp (-y))
    (eq : q = (b * exp (-y) - a * exp y) / Z) :
    deriv (fun y ↦ log (1 + a * exp y + b * exp (-y))) y = -q := by
  subst eq eZ
  have hder : HasDerivAt (fun y ↦ log (1 + a * exp y + b * exp (-y))) _ y :=
    ((((hasDerivAt_id' _).exp.const_mul a).const_add 1).fun_add ((hasDerivAt_id' _).fun_neg.exp.const_mul b)).log (by positivity)
  rw [hder.deriv]
  ring

/-- The number of charged defects relative to neutral ones, a·x + b/x, differs from its intrinsic value a + b by (x − 1)(a·x − b)/x. -/
theorem charged_defect_change_from_intrinsic_factored (a b x : ℝ) (ha : 0 < a) (hb : 0 < b) (hx : 0 < x) :
    a * x + b / x - a - b = (x - 1) * (a * x - b) / x := by
  field_simp
  ring

end ChargedInterfaceDefectsAndTheRegrowth
